import Mathlib

/-!
# Reading errors in the gate count and wire load of a decoder line

A line in a row decoder drives equal gates and has a fixed wire load. Its total capacitance is the wire load plus the number of gates times the input capacitance of one gate. The total is read at two values of this input capacitance, x and x + y, so y is the increase between them. The exact loads there are u at x and v at x + y, and q is the largest rounding error of a reading. All these quantities are capacitances and positive. On the straight line through the two points of load against gate input capacitance, the slope gives the number of gates, and the intercept at zero input capacitance gives the wire load.
-/

open Real

namespace ReadingErrorsInTheGateCount

/-- If the load reading at x is too low by q and the one at x + y is too high by q, the slope, and with it the inferred number of gates, is too high by 2q/y. -/
theorem slope_error_of_opposite_reading_errors (y u v q : ℝ) (hy : 0 < y) (hu : 0 < u) (hv : 0 < v) (hq : 0 < q) :
    (v + q - (u - q)) / y - (v - u) / y = 2 * q / y := by
  ring

/-- If the load reading at x is too high by q and the one at x + y is too low by q, the intercept, and with it the inferred wire load, is too high by q(2x + y)/y. -/
theorem intercept_error_of_opposite_reading_errors (x y u v q : ℝ) (hx : 0 < x) (hy : 0 < y) (hu : 0 < u) (hv : 0 < v) (hq : 0 < q) :
    ((x + y) * (u + q) - x * (v - q)) / y - ((x + y) * u - x * v) / y = q * (2 * x + y) / y := by
  ring

end ReadingErrorsInTheGateCount
